import Mathlib

/-!
# Wigner function at the origin for a mixture of cat states

A cavity mode is in the state ρ ∝ |α⟩⟨α| + |−α⟩⟨−α| + c(|α⟩⟨−α| + |−α⟩⟨α|), built from two coherent states. Here al is the real amplitude α, cc is the real coherence c, and ov is the overlap s = ⟨α|−α⟩ = exp(−2α²). Both theorems assume α > 0 and c > 0.

Two results are taken as premises. First, at the phase-space point β = u + iv, the Wigner function multiplied by πħ is P = exp(−2(u² + v²))·[s·cosh(4αu) + c·cos(4αv)]/(1 + cs). Second, the eigenvalues of ρ, which are the weights of the even and odd cat states, are wP = (1 + c)(1 + s)/(2(1 + cs)) and wM = (1 − c)(1 − s)/(2(1 + cs)), respectively. Po denotes (s + c)/(1 + cs).
-/

open Real

namespace WignerFunctionAtTheOriginFor

/-- At the origin u = v = 0, the expression for the scaled Wigner function P takes the value Po = (s + c)/(1 + cs). -/
theorem scaled_wigner_at_origin (al cc ov Po : ℝ) (hal : 0 < al) (hcc : 0 < cc) (eov : ov = exp ((-2) * al ^ 2))
    (ePo : Po = (ov + cc) / (1 + cc * ov)) :
    exp ((-2) * (0 ^ 2 + 0 ^ 2)) * (exp ((-2) * al ^ 2) * cosh (4 * al * 0) + cc * cos (4 * al * 0)) / (1 + cc * exp ((-2) * al ^ 2)) = Po := by
  subst ePo eov
  norm_num

/-- The weight of the even cat state minus the weight of the odd cat state equals Po = (s + c)/(1 + cs), the value of P at the origin. -/
theorem even_minus_odd_weight_eq_scaled_wigner_at_origin (al cc ov Po wM wP : ℝ) (hal : 0 < al) (hcc : 0 < cc) (eov : ov = exp ((-2) * al ^ 2))
    (ePo : Po = (ov + cc) / (1 + cc * ov))
    (ewM : wM = (1 - cc) * (1 - ov) / (2 * (1 + cc * ov)))
    (ewP : wP = (1 + cc) * (1 + ov) / (2 * (1 + cc * ov))) :
    wP - wM = Po := by
  subst ewP ewM ePo eov
  field_simp
  ring

end WignerFunctionAtTheOriginFor
